import Mathlib

/-!
# Silicon crossings and signal charging in a four-die stack

Four stacked dies each have one silicon body with a device layer on its front. A signal runs steadily upward from the device layer of the bottom die to that of the top die, crossing silicon through vias. The numbers s1, s2, s3, s4 give the orientations of the dies from bottom to top: +1 for a die facing up, −1 for one facing down.

For the charging of the path, the via conductors have no resistance and share one potential. A voltage step is applied to the initially uncharged path through a source resistance. Here x is the time since the step, and tc is the source resistance times the total capacitance of the path. The path voltage divided by the step height is 1 − exp(−x/tc).
-/

open Real

namespace SiliconCrossingsAndSignalChargingIn

/-- In a stack of four dies, the numbers of silicon bodies crossed at the three bonds add up to the count by dies: two for the interior dies plus the contributions (1 − s1)/2 and (1 + s4)/2 of the end dies. -/
theorem sum_over_bonds_eq_count_by_dies (s1 s2 s3 s4 : ℝ) :
    1 + (s2 - s1) / 2 + (1 + (s3 - s2) / 2) + (1 + (s4 - s3) / 2) = 4 - 2 + (1 - s1) / 2 + (1 + s4) / 2 := by
  ring

/-- At any time x > 0 after the step, tc times the time derivative of the voltage ratio 1 − exp(−x/tc) equals one minus that ratio. This is the charging equation of a capacitance fed through a resistance. -/
theorem step_response_satisfies_charging_equation (x tc : ℝ) (hx : 0 < x) (htc : 0 < tc) :
    tc * deriv (fun x ↦ 1 - exp ((-x) / tc)) x = 1 - (1 - exp ((-x) / tc)) := by
  have hder : HasDerivAt (fun x ↦ 1 - exp ((-x) / tc)) _ x :=
    ((hasDerivAt_id' _).fun_neg.div_const tc).exp.const_sub 1
  rw [hder.deriv]
  field_simp
  ring

end SiliconCrossingsAndSignalChargingIn
